import Mathlib

/-!
# Dilute monatomic gas: streaming in a temperature gradient and pair sums for shear and heat flux

A dilute monatomic gas has a Maxwellian velocity distribution. In the first theorem the gas is at rest at uniform pressure, and its temperature rises linearly along the position x > 0. Tx is the temperature at x divided by its value T₀ at x = 0, and b > 0 is the derivative of Tx with respect to x. v1, v2, v3 are the velocity components of an atom in units of √(kT₀/m), with v1 along x; k is the Boltzmann constant and m the atomic mass. The logarithm of the Maxwellian is written without its additive constant.

The other theorems concern two atoms of equal mass. A1, A2, A3 and B1, B2, B3 are their velocity components relative to the mean flow, in units of √(kT/m) at the local temperature T. G1, G2, G3 belong to their centre-of-mass velocity and g1, g2, g3 to their relative velocity A − B.
-/

open Real

namespace DiluteMonatomicGasStreamingInA

/-- For a gas at rest at uniform pressure with a linear temperature profile, v1 times the x-derivative of the logarithm of the Maxwellian equals v1 · b/Tx times half the difference between (v1² + v2² + v3²)/Tx and 5. -/
theorem streaming_of_log_maxwellian_in_linear_temperature (x b v1 v2 v3 Tx : ℝ) (hx : 0 < x) (hb : 0 < b) (eTx : Tx = 1 + b * x) :
    v1 * deriv (fun x ↦ (-5) / 2 * log (1 + b * x) - (v1 ^ 2 + v2 ^ 2 + v3 ^ 2) / (2 * (1 + b * x))) x = v1 * b / Tx * ((v1 ^ 2 + v2 ^ 2 + v3 ^ 2) / Tx - 5) / 2 := by
  subst eTx
  have hder : HasDerivAt (fun x ↦ (-5) / 2 * log (1 + b * x) - (v1 ^ 2 + v2 ^ 2 + v3 ^ 2) / (2 * (1 + b * x))) _ x :=
    (((((hasDerivAt_id' _).const_mul b).const_add 1).log (by positivity)).const_mul ((-5) / 2)).fun_sub ((hasDerivAt_const _ (v1 ^ 2 + v2 ^ 2 + v3 ^ 2)).fun_div ((((hasDerivAt_id' _).const_mul b).const_add 1).const_mul 2) (by positivity))
  rw [hder.deriv]
  field_simp
  ring

/-- The product of the first two velocity components, summed over the two atoms, equals 2·G1·G2 + g1·g2/2. -/
theorem shear_pair_sum_in_center_of_mass_and_relative_velocity (G1 G2 g1 g2 A1 A2 B1 B2 : ℝ) (eA1 : A1 = G1 + g1 / 2) (eA2 : A2 = G2 + g2 / 2)
    (eB1 : B1 = G1 - g1 / 2) (eB2 : B2 = G2 - g2 / 2) :
    A1 * A2 + B1 * B2 = 2 * G1 * G2 + g1 * g2 / 2 := by
  subst eB2 eB1 eA2 eA1
  ring

/-- The heat-flux function, half the first velocity component times the squared speed minus 5, is summed over the two atoms and expressed through their centre-of-mass and relative velocities. The sum equals G1·(G² + g²/4 − 5) + g1·(G·g)/2, where G² and g² are the squared lengths of the two vectors and G·g is their scalar product. -/
theorem heat_flux_pair_sum_in_center_of_mass_and_relative_velocity (G1 G2 G3 g1 g2 g3 A1 A2 A3 B1 B2 B3 : ℝ) (eA1 : A1 = G1 + g1 / 2)
    (eA2 : A2 = G2 + g2 / 2) (eA3 : A3 = G3 + g3 / 2) (eB1 : B1 = G1 - g1 / 2)
    (eB2 : B2 = G2 - g2 / 2) (eB3 : B3 = G3 - g3 / 2) :
    A1 * (A1 ^ 2 + A2 ^ 2 + A3 ^ 2 - 5) / 2 + B1 * (B1 ^ 2 + B2 ^ 2 + B3 ^ 2 - 5) / 2 = G1 * (G1 ^ 2 + G2 ^ 2 + G3 ^ 2 + (g1 ^ 2 + g2 ^ 2 + g3 ^ 2) / 4 - 5) + g1 * (G1 * g1 + G2 * g2 + G3 * g3) / 2 := by
  subst eB3 eB2 eB1 eA3 eA2 eA1
  ring

end DiluteMonatomicGasStreamingInA
